import Mathlib

/-!
# Depletion of a polarisation-doped slab

A slab fills 0 < z < L, with its gate-side surface at z = 0 and its thickness L. Its polarisation along z falls linearly from P0 at z = 0 to P0 − sg at z = L, where sg is the total polarisation charge per unit area inside the slab. There is no other fixed charge, and the permittivity ep is uniform. Electrons are treated in the depletion approximation: a layer next to the gate-side surface holds none, and any channel behind it is neutral and field-free. When such a channel exists, w is the thickness of the depleted layer. When the slab is depleted throughout, ph is the electrostatic potential at z = L minus that at z = 0. Fields are counted positive along increasing z.
-/

open Real

namespace DepletionOfAPolarisationDopedSlab

/-- For the linear polarisation profile P0 − sg·z/L, the bound charge density, which is minus the derivative of the polarisation with respect to z, equals sg/L. -/
theorem bound_charge_density_of_linear_polarisation (z L sg P0 : ℝ) (hz : 0 < z) (hL : 0 < L) (hsg : 0 < sg) (hP0 : 0 < P0) :
    -deriv (fun z ↦ P0 - sg * z / L) z = sg / L := by
  have hder : HasDerivAt (fun z ↦ P0 - sg * z / L) _ z :=
    (((hasDerivAt_id' _).const_mul sg).div_const L).const_sub P0
  rw [hder.deriv]
  ring

/-- The field −sg·(w − z)/(ep·L) in the depleted layer satisfies Gauss's law: the permittivity times its derivative with respect to z equals the charge density sg/L. -/
theorem depletion_field_satisfies_gauss_law (z L sg ep w : ℝ) (hz : 0 < z) (hL : 0 < L) (hsg : 0 < sg) (hep : 0 < ep) (hw : 0 < w) :
    ep * deriv (fun z ↦ (-sg) * (w - z) / (ep * L)) z = sg / L := by
  have hder : HasDerivAt (fun z ↦ (-sg) * (w - z) / (ep * L)) _ z :=
    (((hasDerivAt_id' _).const_sub w).const_mul (-sg)).div_const (ep * L)
  rw [hder.deriv]
  field_simp

/-- For a fully depleted slab, the expression ph/L − sg/(2·ep) for minus the field at z = L equals sg/(2·ep) times (Lmin/L − 1). Here Lmin = 2·ep·ph/sg is the minimum thickness for a neutral channel. -/
theorem far_side_field_in_terms_of_minimum_thickness (L sg ep ph : ℝ) (hL : 0 < L) (hsg : 0 < sg) (hep : 0 < ep) (hph : 0 < ph) :
    ph / L - sg / (2 * ep) = sg / (2 * ep) * (2 * ep * ph / sg / L - 1) := by
  field_simp

end DepletionOfAPolarisationDopedSlab
